import Mathlib

/-!
# Scattering of a two-dimensional electron gas by screened charged dislocations

Electrons of wave number k in a two-dimensional parabolic band scatter, in the first Born approximation, from randomly placed charged lines perpendicular to their plane. With screening length λ, one line's potential has the Fourier transform V₀/(1 + q²λ²).

In the first theorem, y = 2k²λ² and u is the transport lifetime due to the lines alone. Their transport rate is then 1/u, and their quantum (total) scattering rate is taken as (1 + y)/u. An independent isotropic elastic mechanism adds the rate x to both.

In the second theorem, kl = kλ, and p is λ times the modulus of the wave vector integrated over in the first-order scattered wave at the line. If θ is the angle between this vector and the incident one, then 1 + q²λ² = b − c cos θ, with b = 1 + p² + kl² and c = 2·p·kl.
-/

open Real

namespace ScatteringOfATwoDimensionalElectron

/-- For positive y, x and u, the combined quantum rate (1 + y)/u + x divided by the combined transport rate 1/u + x equals 1 + y/(1 + xu). This quotient is the ratio of the transport lifetime to the quantum lifetime when both mechanisms act. -/
theorem lifetime_ratio_with_isotropic_scattering (y x u : ℝ) (hy : 0 < y) (hx : 0 < x) (hu : 0 < u) :
    ((1 + y) / u + x) / (1 / u + x) = 1 + y / (1 + x * u) := by
  field_simp
  ring

/-- For the angular denominator b − c cos θ of the scattered wave, b² − c² equals the quadratic (p² − kl²)² + 2(p² − kl²) + 1 + 4·kl² in the variable p² − kl². -/
theorem angular_discriminant_as_quadratic (p kl : ℝ) (hp : 0 < p) (hkl : 0 < kl) :
    (1 + p ^ 2 + kl ^ 2) ^ 2 - 4 * p ^ 2 * kl ^ 2 = (p ^ 2 - kl ^ 2) ^ 2 + 2 * (p ^ 2 - kl ^ 2) + 1 + 4 * kl ^ 2 := by
  ring

end ScatteringOfATwoDimensionalElectron
